import Mathlib

/-!
# Field dependence of the piezoelectric coefficients of tetragonal PbTiO₃

A stress-free, single-domain PbTiO₃ crystal has spontaneous polarisation Pₛ along axis 3. Its strains are taken as quadratic in the polarisation P, and its energy density as

F = −½A(P₁² + P₂² + P₃²) + ¼B(P₁⁴ + P₂⁴ + P₃⁴) + ½rB(P₁²P₂² + P₂²P₃² + P₃²P₁²),

with A, B > 0, so Pₛ² = A/B. The dimensionless parameter r (r > 1 in the model) sets the stiffness against tilting the polarisation.

In a steady field E along axis 3, the reduced polarisation y = P₃/Pₛ obeys y³ − y = e, where e = E/(APₛ); hence de/dy = 3y² − 1. Relative to their zero-field values at y = 1, the piezoelectric coefficients d₃₃ and d₃₁ are 2y/(3y² − 1), and d₁₅ is (r − 1)y/(ry² − 1). The theorems take these expressions as given and compute derivatives.
-/

open Real

namespace FieldDependenceOfThePiezoelectricCoefficients

/-- For y > 0 with 3y² ≠ 1, the function y/(3y² − 1), which is half the relative value of d₃₃ and d₃₁, has derivative −(3y² + 1)/(3y² − 1)² with respect to the reduced polarisation y. -/
theorem deriv_half_relative_d33 (y : ℝ) (hy : 0 < y) (hne : 3 * y ^ 2 - 1 ≠ 0) (hne1 : (3 * y ^ 2 - 1) ^ 2 ≠ 0) :
    deriv (fun y ↦ y / (3 * y ^ 2 - 1)) y = (-(3 * y ^ 2 + 1)) / (3 * y ^ 2 - 1) ^ 2 := by
  have hder : HasDerivAt (fun y ↦ y / (3 * y ^ 2 - 1)) _ y :=
    (hasDerivAt_id' _).fun_div ((((hasDerivAt_id' _).fun_pow 2).const_mul 3).sub_const 1) hne
  rw [hder.deriv]
  ring

/-- For y > 0 and r > 0 with ry² ≠ 1, the function y/(ry² − 1), which is the relative value of d₁₅ without its constant factor r − 1, has derivative −(ry² + 1)/(ry² − 1)² with respect to y. -/
theorem deriv_d15_polarisation_factor (y r : ℝ) (hy : 0 < y) (hr : 0 < r) (hne : r * y ^ 2 - 1 ≠ 0)
    (hne1 : (r * y ^ 2 - 1) ^ 2 ≠ 0) :
    deriv (fun y ↦ y / (r * y ^ 2 - 1)) y = (-(r * y ^ 2 + 1)) / (r * y ^ 2 - 1) ^ 2 := by
  have hder : HasDerivAt (fun y ↦ y / (r * y ^ 2 - 1)) _ y :=
    (hasDerivAt_id' _).fun_div ((((hasDerivAt_id' _).fun_pow 2).const_mul r).sub_const 1) hne
  rw [hder.deriv]
  ring

/-- For r > 0 and r ≠ 1, the y-derivative of the relative d₁₅ at y = 1, divided by de/dy = 3·1² − 1, equals −(r + 1)/[2(r − 1)]. This quotient is the slope of the relative d₁₅ against the reduced field e at zero field. -/
theorem relative_d15_slope_at_zero_field (r : ℝ) (hr : 0 < r) (hne : 3 * 1 ^ 2 - 1 ≠ 0) (hne1 : r * 1 ^ 2 - 1 ≠ 0)
    (hne2 : 2 * (r - 1) ≠ 0) :
    deriv (fun y ↦ (r - 1) * y / (r * y ^ 2 - 1)) 1 / (3 * 1 ^ 2 - 1) = (-(r + 1)) / (2 * (r - 1)) := by
  have hder : HasDerivAt (fun y ↦ (r - 1) * y / (r * y ^ 2 - 1)) _ 1 :=
    ((hasDerivAt_id' _).const_mul (r - 1)).fun_div ((((hasDerivAt_id' _).fun_pow 2).const_mul r).sub_const 1) (by positivity)
  rw [hder.deriv]
  field_simp
  ring

end FieldDependenceOfThePiezoelectricCoefficients
